import Mathlib

/-!
# Crack growth in a double cantilever beam loaded by a compliant machine

A beam split along its mid-plane is pulled open by a machine that acts as a linear spring in series with it. The two arms are slender, linearly elastic and built in at the crack tip, and deflections are small. The toughness, the energy cost per new crack area, is constant.

The crack length from load line to tip is a, and w is the beam width. The specimen compliance (opening per force) is k·a³, the machine compliance is M, and D is the total displacement imposed by the drive, the opening plus the machine's stretch.

The ratio of machine to specimen compliance is q, taken at the current crack length in the comparison of slopes and at the starting length in the two factorizations. There, x is the crack length divided by its starting value, and D stays at its value at the onset of growth.
-/

open Real

namespace CrackGrowthInADoubleCantilever

/-- The elastic energy of specimen and machine together is D²/(2(k·a³ + M)). Its decrease per new crack area at fixed total displacement is 3·k·a²·D²/(2·w·(k·a³ + M)²). -/
theorem energy_release_rate_at_fixed_total_displacement (a w k M D : ℝ) (ha : 0 < a) (hw : 0 < w) (hk : 0 < k) (hM : 0 < M) (hD : 0 < D) :
    (-deriv (fun a ↦ D ^ 2 / (2 * (k * a ^ 3 + M))) a) / w = D ^ 2 * 3 * k * a ^ 2 / (2 * w * (k * a ^ 3 + M) ^ 2) := by
  have hder : HasDerivAt (fun a ↦ D ^ 2 / (2 * (k * a ^ 3 + M))) _ a :=
    (hasDerivAt_const _ (D ^ 2)).fun_div (((((hasDerivAt_id' _).fun_pow 3).const_mul k).add_const M).const_mul 2) (by positivity)
  rw [hder.deriv]
  field_simp
  ring

/-- The logarithmic slopes of the energy release rate against crack length, 2(q − 2)/(1 + q) at fixed total displacement and −4 at fixed opening, differ by 6q/(1 + q). -/
theorem slope_difference_between_fixed_total_displacement_and_fixed_opening (q : ℝ) (hq : 0 < q) :
    2 * (q - 2) / (1 + q) + 4 = 6 * q / (1 + q) := by
  field_simp
  ring

/-- The difference x³ + q − x(1 + q), which is zero where the energy release rate equals its value at the onset of growth, factors into x − 1 and x² + x − q. -/
theorem factorization_of_release_rate_condition (q x : ℝ) (hq : 0 < q) (hx : 0 < x) :
    x ^ 3 + q - x * (1 + q) = (x - 1) * (x ^ 2 + x - q) := by
  ring

/-- The difference 3(x³ + q) − (1 + q)(x² + x + 1), which is zero where the total static energy release since the onset equals the cost of the new crack area, factors into x − 1 and the quadratic 3x² + (2 − q)x + 1 − 2q. -/
theorem factorization_of_total_energy_balance (q x : ℝ) (hq : 0 < q) (hx : 0 < x) :
    3 * (x ^ 3 + q) - (1 + q) * (x ^ 2 + x + 1) = (x - 1) * (3 * x ^ 2 + (2 - q) * x + 1 - 2 * q) := by
  ring

end CrackGrowthInADoubleCantilever
